import Mathlib

/-!
# Error propagation for Rashba parameters from two Fermi contours

An isotropic surface band with Rashba splitting has the branches E = ħ²k²/2m ± fa·k, with effective mass m > 0 and Rashba parameter fa > 0. The Fermi level lies above the band minimum and below the crossing of the branches at k = 0, so both Fermi contours belong to the lower branch.

The measured quantities are the radii p (outer contour) and r (inner contour) and the depth w of the band minimum below the Fermi level. Their errors are independent, with standard error s for each radius and t for w. Half the sum of the radii, kc, is the wavenumber of the band minimum; qc is half their difference. The height of the crossing above the Fermi level is fx. Variances are taken to first order, as sums of squared partial derivatives times squared standard errors.
-/

open Real

namespace ErrorPropagationForRashbaParametersFrom

/-- The first-order variance of the Rashba parameter fa = 2·w·kc/qc² is fa² times the sum of the squared relative error of w and (s²/2)·(1/kc² + 4/qc²). -/
theorem rashba_parameter_first_order_variance (p r w s t kc qc fa : ℝ) (hp : 0 < p) (hr : 0 < r) (hw : 0 < w) (hs : 0 < s) (ht : 0 < t)
    (hne : qc ^ 2 ≠ 0) (hne1 : ((p - r) / 2) ^ 2 ≠ 0) (ekc : kc = (p + r) / 2)
    (eqc : qc = (p - r) / 2) (efa : fa = 2 * w * kc / qc ^ 2) :
    s ^ 2 * ((deriv (fun p ↦ 2 * w * ((p + r) / 2) / ((p - r) / 2) ^ 2) p) ^ 2 + (deriv (fun r ↦ 2 * w * ((p + r) / 2) / ((p - r) / 2) ^ 2) r) ^ 2) + t ^ 2 * (deriv (fun w ↦ 2 * w * ((p + r) / 2) / ((p - r) / 2) ^ 2) w) ^ 2 = fa ^ 2 * (t ^ 2 / w ^ 2 + s ^ 2 / 2 * (1 / kc ^ 2 + 4 / qc ^ 2)) := by
  subst efa eqc ekc
  have hder1 : HasDerivAt (fun p ↦ 2 * w * ((p + r) / 2) / ((p - r) / 2) ^ 2) _ p :=
    ((((hasDerivAt_id' _).add_const r).div_const 2).const_mul (2 * w)).fun_div ((((hasDerivAt_id' _).sub_const r).div_const 2).fun_pow 2) hne1
  have hder2 : HasDerivAt (fun r ↦ 2 * w * ((p + r) / 2) / ((p - r) / 2) ^ 2) _ r :=
    ((((hasDerivAt_id' _).const_add p).div_const 2).const_mul (2 * w)).fun_div ((((hasDerivAt_id' _).const_sub p).div_const 2).fun_pow 2) hne1
  have hder3 : HasDerivAt (fun w ↦ 2 * w * ((p + r) / 2) / ((p - r) / 2) ^ 2) _ w :=
    (((hasDerivAt_id' _).const_mul 2).mul_const ((p + r) / 2)).div_const (((p - r) / 2) ^ 2)
  rw [hder1.deriv, hder2.deriv, hder3.deriv]
  grind

/-- The first-order variance of the height fx = w·p·r/qc² of the crossing above the Fermi level is (t·fx/w)² + 2·E²·s²·(1/kc² + 1/qc²). Here E = w·kc²/qc² is the energy of the crossing above the band minimum. -/
theorem crossing_height_first_order_variance (p r w s t qc fx kc : ℝ) (hp : 0 < p) (hr : 0 < r) (hw : 0 < w) (hs : 0 < s) (ht : 0 < t)
    (hne : qc ^ 2 ≠ 0) (hne1 : ((p - r) / 2) ^ 2 ≠ 0) (eqc : qc = (p - r) / 2)
    (efx : fx = w * p * r / qc ^ 2) (ekc : kc = (p + r) / 2) :
    s ^ 2 * ((deriv (fun p ↦ w * p * r / ((p - r) / 2) ^ 2) p) ^ 2 + (deriv (fun r ↦ w * p * r / ((p - r) / 2) ^ 2) r) ^ 2) + t ^ 2 * (deriv (fun w ↦ w * p * r / ((p - r) / 2) ^ 2) w) ^ 2 = (t * fx / w) ^ 2 + 2 * (w * kc ^ 2 / qc ^ 2) ^ 2 * s ^ 2 * (1 / kc ^ 2 + 1 / qc ^ 2) := by
  subst ekc efx eqc
  have hder1 : HasDerivAt (fun p ↦ w * p * r / ((p - r) / 2) ^ 2) _ p :=
    (((hasDerivAt_id' _).const_mul w).mul_const r).fun_div ((((hasDerivAt_id' _).sub_const r).div_const 2).fun_pow 2) hne1
  have hder2 : HasDerivAt (fun r ↦ w * p * r / ((p - r) / 2) ^ 2) _ r :=
    ((hasDerivAt_id' _).const_mul (w * p)).fun_div ((((hasDerivAt_id' _).const_sub p).div_const 2).fun_pow 2) hne1
  have hder3 : HasDerivAt (fun w ↦ w * p * r / ((p - r) / 2) ^ 2) _ w :=
    (((hasDerivAt_id' _).mul_const p).mul_const r).div_const (((p - r) / 2) ^ 2)
  rw [hder1.deriv, hder2.deriv, hder3.deriv]
  grind

end ErrorPropagationForRashbaParametersFrom
